import Mathlib

/-!
# Gram determinant of a reduced lattice cell at two corners of the allowed range

A lattice cell is built on three shortest non-coplanar vectors a, b, c with |a| ≤ |b| ≤ |c|. The positive numbers A = |a|², B = |b|², C = |c|² are the squared edge lengths. With x = b·c, y = a·c, z = a·b, the squared cell volume is the Gram determinant

V² = ABC + 2xyz − Ax² − By² − Cz².

Since no edge can be replaced by a shorter vector, |x| ≤ B/2, |y| ≤ A/2 and |z| ≤ A/2. Reversing edges makes x, y, z all non-negative or all non-positive; in the latter case also −(x + y + z) ≤ (A + B)/2. The derivation of the Seeber–Gauss bound |a||b||c| ≤ √2 V seeks the minimum of V² at corners of these ranges. The theorems evaluate the determinant at two such corners.
-/

open Real

namespace GramDeterminantOfAReducedLattice

/-- At the corner x = B/2, y = z = A/2, the Gram determinant V² equals ABC − (AB² + A²C)/4. -/
theorem gram_determinant_at_nonnegative_corner (A B C : ℝ) (hA : 0 < A) (hB : 0 < B) (hC : 0 < C) :
    A * B * C + 2 * (B / 2) * (A / 2) * (A / 2) - A * (B / 2) ^ 2 - B * (A / 2) ^ 2 - C * (A / 2) ^ 2 = A * B * C - (A * B ^ 2 + A ^ 2 * C) / 4 := by
  ring

/-- At the corner x = −(B − A)/2, y = z = −A/2, the Gram determinant V² equals ABC − (AB² + A²C)/4. -/
theorem gram_determinant_at_nonpositive_corner (A B C : ℝ) (hA : 0 < A) (hB : 0 < B) (hC : 0 < C) :
    A * B * C - 2 * ((B - A) / 2) * (A / 2) * (A / 2) - A * ((B - A) / 2) ^ 2 - B * (A / 2) ^ 2 - C * (A / 2) ^ 2 = A * B * C - (A * B ^ 2 + A ^ 2 * C) / 4 := by
  ring

end GramDeterminantOfAReducedLattice
